import Mathlib

/-!
# Surface potential and lateral field in the drift region of an SOI power MOSFET

A fully depleted n-type silicon film (thickness t_s, permittivity ε_s) lies on a buried oxide (t_ox, ε_ox). Body and substrate are at zero volts. Built-in potentials and oxide charge are neglected, no vertical field crosses the top surface, and the potential is taken as parabolic in depth. The surface potential φ then obeys φ″ − φ/ell² = −qN/ε_s, with ell² = t_s(t_s/2 + (ε_s/ε_ox)t_ox), elementary charge q and doping N.

Here x is the distance from the body towards the drain, w the drift length, U the drain voltage, and P = qN₁ell²/ε_s, where N₁ is the doping at the body end. Uniform doping keeps N = N₁ throughout; graded doping changes linearly from N₁ to ε_sU/(q·ell²) at the drain. The lateral field dφ/dx counts as positive when it points towards the body.
-/

open Real

namespace SurfacePotentialAndLateralFieldIn

/-- For uniform doping, differentiating the surface potential with respect to x gives the lateral field as a combination of two hyperbolic cosines, weighted by P and U − P. -/
theorem deriv_surface_potential_uniform_doping (x ell w U P : ℝ) (hx : 0 < x) (hell : 0 < ell) (hw : 0 < w) (hU : 0 < U) (hP : 0 < P) :
    deriv (fun x ↦ P + ((U - P) * sinh (x / ell) - P * sinh ((w - x) / ell)) / sinh (w / ell)) x = (P * cosh ((w - x) / ell) + (U - P) * cosh (x / ell)) / (ell * sinh (w / ell)) := by
  have hder : HasDerivAt (fun x ↦ P + ((U - P) * sinh (x / ell) - P * sinh ((w - x) / ell)) / sinh (w / ell)) _ x :=
    (((((hasDerivAt_id' _).div_const ell).sinh.const_mul (U - P)).fun_sub ((((hasDerivAt_id' _).const_sub w).div_const ell).sinh.const_mul P)).div_const (sinh (w / ell))).const_add P
  rw [hder.deriv]
  ring

/-- For linearly graded doping, the expression for the surface potential is zero at the body end, x = 0. -/
theorem surface_potential_graded_doping_at_body (ell w U P : ℝ) (hell : 0 < ell) (hw : 0 < w) (hU : 0 < U) (hP : 0 < P) :
    P + (U - P) * 0 / w - P * sinh ((w - 0) / ell) / sinh (w / ell) = 0 := by
  field_simp
  ring

/-- For linearly graded doping, the expression for the surface potential equals the drain voltage U at the drain end, x = w. -/
theorem surface_potential_graded_doping_at_drain (ell w U P : ℝ) (hell : 0 < ell) (hw : 0 < w) (hU : 0 < U) (hP : 0 < P) :
    P + (U - P) * w / w - P * sinh ((w - w) / ell) / sinh (w / ell) = U := by
  simp only [Real.sinh_eq, Real.cosh_eq, Real.tanh_eq_sinh_div_cosh]
  field_simp
  ring

/-- For linearly graded doping, differentiating the surface potential with respect to x gives the lateral field as a constant part (U − P)/w plus a hyperbolic cosine term proportional to P. -/
theorem deriv_surface_potential_graded_doping (x ell w U P : ℝ) (hx : 0 < x) (hell : 0 < ell) (hw : 0 < w) (hU : 0 < U) (hP : 0 < P) :
    deriv (fun x ↦ P + (U - P) * x / w - P * sinh ((w - x) / ell) / sinh (w / ell)) x = (U - P) / w + P * cosh ((w - x) / ell) / (ell * sinh (w / ell)) := by
  have hder : HasDerivAt (fun x ↦ P + (U - P) * x / w - P * sinh ((w - x) / ell) / sinh (w / ell)) _ x :=
    ((((hasDerivAt_id' _).const_mul (U - P)).div_const w).const_add P).fun_sub (((((hasDerivAt_id' _).const_sub w).div_const ell).sinh.const_mul P).div_const (sinh (w / ell)))
  rw [hder.deriv]
  ring

end SurfacePotentialAndLateralFieldIn
